import Mathlib

/-!
# Electron counting for anion-dimer 2×N surfaces

A zincblende (001) surface has a top layer of anion dimers over a complete cation layer. Its 2×n cell contains 2n second-layer cations and n dimer positions, of which d are occupied. A cation has valence v and an anion has 8 − v valence electrons. Each cation has two upward hybrids, each supplying v/4 electrons. Each dimer anion has one bond to its partner, two back bonds to cations and one dangling bond. The surplus is the number of electrons supplied to the surface orbitals of one cell minus the number required to put two electrons in every bond and every anion dangling bond, with the cation dangling bonds empty.
-/

open Real

namespace ElectronCountingForAnionDimerN

/-- A faulty count that enters only one electron per back bond, and so 10 instead of 14 required electrons per dimer, gives v n − 2(v − 3)d as the surplus per cell. -/
theorem faulty_surplus_with_one_electron_per_back_bond (v d n : ℝ) (hv : 0 < v) (hd : 0 < d) (hn : 0 < n) :
    2 * (8 - v) * d + v * n - 10 * d = v * n - 2 * (v - 3) * d := by
  ring

/-- With two electrons in each dimer bond, anion dangling bond and back bond, the surplus per cell is v n − 2(v − 1)d. -/
theorem surplus_with_two_electrons_per_back_bond (v d n : ℝ) (hv : 0 < v) (hd : 0 < d) (hn : 0 < n) :
    2 * (8 - v) * d + 2 * n * 2 * (v / 4) - (2 * d + 2 * 2 * d + 2 * 4 * d) = v * n - 2 * (v - 1) * d := by
  ring

/-- A surplus of 2 − v electrons at each occupied dimer position and v electrons at each missing-dimer position adds up to v n − 2(v − 1)d per cell. -/
theorem surplus_as_sum_over_dimer_positions (v d n : ℝ) (hv : 0 < v) (hd : 0 < d) (hn : 0 < n) :
    (2 - v) * d + v * (n - d) = v * n - 2 * (v - 1) * d := by
  ring

end ElectronCountingForAnionDimerN
